import Mathlib

/-!
# Bogoliubov theory of a Bose gas: condensate pressure and mode occupation

Identical bosons of mass m with a repulsive contact interaction form a uniform gas in its ground state, with nearly all particles in the condensate. Nt is the total particle number, Vol the volume, dn the density Nt/Vol, gg the interaction strength, and gn the interaction energy gg·dn. The following results of Bogoliubov theory are taken as premises. The condensate term of the energy is gg·Nt²/(2·Vol), and the pressure is minus its volume derivative at fixed Nt. A plane-wave mode of wave number k ≠ 0 has the kinetic energy ek = ħ²k²/(2m) and the quasiparticle energy epsk = √(ek·(ek + 2·gn)). Its mean number of particles in the ground state is the squared Bogoliubov coefficient vsq = (ek + gn)/(2·epsk) − 1/2.
-/

open Real

namespace BogoliubovTheoryOfABoseGas

/-- For positive particle number, interaction strength and volume, the pressure of the condensate, minus the derivative of gg·Nt²/(2·Vol) with respect to Vol at fixed Nt and gg, equals gg·(Nt/Vol)²/2. -/
theorem condensate_pressure_from_energy (Nt gg Vol : ℝ) (hNt : 0 < Nt) (hgg : 0 < gg) (hVol : 0 < Vol) :
    -deriv (fun Vol ↦ gg * Nt ^ 2 / (2 * Vol)) Vol = gg * (Nt / Vol) ^ 2 / 2 := by
  have hder : HasDerivAt (fun Vol ↦ gg * Nt ^ 2 / (2 * Vol)) _ Vol :=
    (hasDerivAt_const _ (gg * Nt ^ 2)).fun_div ((hasDerivAt_id' _).const_mul 2) (by positivity)
  rw [hder.deriv]
  ring

/-- For positive interaction strength and density, the derivative of the condensate pressure gg·dn²/2 with respect to the density dn equals the interaction energy gg·dn. -/
theorem pressure_density_derivative_eq_interaction_energy (gg dn : ℝ) (hgg : 0 < gg) (hdn : 0 < dn) :
    deriv (fun dn ↦ gg * dn ^ 2 / 2) dn = gg * dn := by
  have hder : HasDerivAt (fun dn ↦ gg * dn ^ 2 / 2) _ dn :=
    (((hasDerivAt_id' _).fun_pow 2).const_mul gg).div_const 2
  rw [hder.deriv]
  ring

/-- For positive ek and gn, the mode occupation vsq equals (d(epsk)/d(ek) − 1)/2, where the quasiparticle energy is differentiated with respect to the kinetic energy at fixed gn. -/
theorem mode_occupation_from_spectrum_slope (ek gn epsk vsq : ℝ) (hek : 0 < ek) (hgn : 0 < gn) (eepsk : epsk = √(ek * (ek + 2 * gn)))
    (evsq : vsq = (ek + gn) / (2 * epsk) - 1 / 2) :
    (deriv (fun ek ↦ √(ek * (ek + 2 * gn))) ek - 1) / 2 = vsq := by
  subst evsq eepsk
  have hder : HasDerivAt (fun ek ↦ √(ek * (ek + 2 * gn))) _ ek :=
    ((hasDerivAt_id' _).fun_mul ((hasDerivAt_id' _).add_const (2 * gn))).sqrt (by positivity)
  rw [hder.deriv]
  ring

end BogoliubovTheoryOfABoseGas
